import Mathlib

/-!
# Steady profile and transient-mode flux of a solute driven along a blocked line

A dilute, ideal solute sits in a line of length ell and uniform cross-section, with both ends blocked. The host is at rest and the temperature T is uniform. A constant force F > 0 per solute atom acts toward increasing x, the distance from the upstream end. With a = F/kT (k is Boltzmann's constant) and diffusivity D, drift and diffusion give the flux J = D(a·c − dc/dx) for concentration c.

The symbol prof is the steady concentration at x divided by the mean concentration. For uniform D, a transient concentration mode is a spatial factor times exp(−λt), with decay rate λ and time t. The symbol mode is that spatial factor at x, and q is its wavenumber. Derivatives are taken with respect to x, and x, a, ell and q are positive.
-/

open Real

namespace SteadyProfileAndTransientModeFlux

/-- The normalized profile prof = a·ell·exp(a·x)/(exp(a·ell) − 1) has x-derivative a·prof, so its drift and diffusion terms in the flux cancel. -/
theorem steady_profile_drift_balances_diffusion (x a ell prof : ℝ) (hx : 0 < x) (ha : 0 < a) (hell : 0 < ell)
    (hne : exp (a * ell) - 1 ≠ 0)
    (eprof : prof = a * ell * exp (a * x) / (exp (a * ell) - 1)) :
    deriv (fun x ↦ a * ell * exp (a * x) / (exp (a * ell) - 1)) x = a * prof := by
  subst eprof
  have hder : HasDerivAt (fun x ↦ a * ell * exp (a * x) / (exp (a * ell) - 1)) _ x :=
    (((hasDerivAt_id' _).const_mul a).exp.const_mul (a * ell)).div_const (exp (a * ell) - 1)
  rw [hder.deriv]
  ring

/-- For mode = exp(a·x/2)·(cos(q·x) + (a/(2q))·sin(q·x)), the combination a·mode − d(mode)/dx, which is the spatial factor of the mode's flux divided by D, equals exp(a·x/2)·(q + a²/(4q))·sin(q·x). -/
theorem transient_mode_flux_formula (x a q mode : ℝ) (hx : 0 < x) (ha : 0 < a) (hq : 0 < q)
    (emode : mode = exp (a * x / 2) * (cos (q * x) + a / (2 * q) * sin (q * x))) :
    a * mode - deriv (fun x ↦ exp (a * x / 2) * (cos (q * x) + a / (2 * q) * sin (q * x))) x = exp (a * x / 2) * (q + a ^ 2 / (4 * q)) * sin (q * x) := by
  subst emode
  have hder : HasDerivAt (fun x ↦ exp (a * x / 2) * (cos (q * x) + a / (2 * q) * sin (q * x))) _ x :=
    (((hasDerivAt_id' _).const_mul a).div_const 2).exp.fun_mul (((hasDerivAt_id' _).const_mul q).cos.fun_add (((hasDerivAt_id' _).const_mul q).sin.const_mul (a / (2 * q))))
  rw [hder.deriv]
  field_simp
  ring

end SteadyProfileAndTransientModeFlux
